# With $U>0$ and $K\ge 0$, the triplet is the unique $S_z=0$ ground state of the two-electron, two-site model exactly when $2t^2<K(U+2K)$

Two electrons occupy two equivalent sites $a$ and $b$, with one real orbital each; the two orbitals are orthonormal. In the determinants $a{\uparrow}b{\downarrow}$, $b{\uparrow}a{\downarrow}$, $a{\uparrow}a{\downarrow}$, $b{\uparrow}b{\downarrow}$, in this order, the Hamiltonian is

$$H=\begin{pmatrix}0&K&t&t\\K&0&t&t\\t&t&U&K\\t&t&K&U\end{pmatrix}.$$

Energies are measured from the diagonal energy of the covalent determinants. The hopping $t$ is real and of either sign. $U>0$ is the extra cost of double occupation. $K\ge 0$ is the exchange integral, the self-repulsion of the overlap density $ab$; for real orbitals the same integral gives pair hopping.

In these phases the normalised covalent triplet is $(1,-1,0,0)/\sqrt2$, with energy $E_T=-K$. The singlets $(a,a,b,b)$ that are even under exchange of the two sites, where $a$ and $b$ now denote amplitudes, have the block $\begin{pmatrix}K&2t\\2t&U+K\end{pmatrix}$ in the normalised basis $(1,1,0,0)/\sqrt2$, $(0,0,1,1)/\sqrt2$. Put $s=\sqrt{U^2+16t^2}$. The lower eigenvalue of the block is $E_S=K+(U-s)/2$. The remaining state, the odd ionic singlet $(0,0,1,-1)/\sqrt2$, has energy $U-K$. It lies below $E_S$ when $U+s<4K$, but it is always $U$ above the triplet and so never competes with it for the ground state. The gap, meaning here the energy of the lowest even singlet above the triplet, is

$$g=E_S-E_T=2K+\frac{U-s}{2}.$$

## The criterion and the window where second order fails

The gap is positive exactly when $2t^2<K(U+2K)$ and zero exactly at equality. The second-order estimate $g_2=2K-4t^2/U$ satisfies $g_2\le0<g$ exactly when

$$KU\le 2t^2<K(U+2K).$$

## What the window means for a second-order coupling

Suppose the spin coupling of this two-electron, two-orbital model is computed to second order in $t$, starting from the covalent states. Its sign is then read from $g_2$, and throughout the window that sign fails to give the triplet ground state. For $U=4$, $K=1$, $t^2=2.5$, one finds $g_2=-0.5$ but $g\approx0.26$. The equality $2t^2=K(U+2K)$ also gives an exact degeneracy against which a small diagonalisation can be compared.

## Completing the square

**The singlet.** Let $w=(U+s)/2>0$. Since $w(s-U)/2=4t^2$, the vector $(w,w,-2t,-2t)$ satisfies both distinct rows of the eigenvalue equation with energy $E_S$. Its norm is $\sqrt{2w^2+8t^2}$. For an even singlet $(a,a,b,b)$, half the excess of $x^THx$ over $E_S\,x^Tx$ is

$$\frac{s-U}{2}a^2+4tab+wb^2=\frac{(2ta+wb)^2}{w}\ge0,$$

so $E_S$ is the minimum over even singlets.

**All states.** Real amplitudes suffice: $H$ is real and symmetric, so the real and imaginary parts of a complex state contribute separately to the quantity $Q$ below. For real amplitudes $x_0,\dots,x_3$, let $p=x_0+x_1$, $q=x_2+x_3$, $r=x_2-x_3$. Expanding, and using $x_2^2+x_3^2=(q^2+r^2)/2$, gives

$$Q:=x^THx+K\,x^Tx=Kp^2+2tpq+\Big(K+\frac U2\Big)q^2+\frac U2r^2.$$

Multiplication by $K$ completes the square:

$$KQ=(Kp+tq)^2+\Big(K\big(K+\tfrac U2\big)-t^2\Big)q^2+\frac{KU}{2}r^2.$$

Suppose $2t^2<K(U+2K)$. Then $K>0$ and the last two coefficients are positive. Hence $Q\ge0$, and $Q=0$ forces $q=r=p=0$, which leaves only multiples of the triplet.

Conversely, take the trial singlet $(m,m,-t,-t)$ with $m=K+U/2$. It gives $Q=2m\,[K(U+2K)-2t^2]$, so if every state other than a multiple of the triplet has $Q>0$, the criterion follows.

**The gap.** $g>0$ means $s<U+4K$. Both sides are nonnegative, so squaring gives the equivalent condition $16t^2<8KU+16K^2$, which is the criterion. Equality is treated in the same way. Expanding $s\approx U+8t^2/U$ gives $g_2$, and $g_2\le0$ is $KU\le2t^2$.

## The Lean file

```lean
import Mathlib

open Matrix

namespace DirectVersusKineticExchange

noncomputable section

/-- Hamiltonian of two electrons on two equivalent sites `a`, `b` with `S_z = 0`, in the
determinants `a↑b↓`, `b↑a↓`, `a↑a↓`, `b↑b↓`: hopping `t`, extra cost `U` of double occupation, and
direct exchange and pair hopping `K`. -/
def dimerH (K U t : ℝ) : Matrix (Fin 4) (Fin 4) ℝ :=
  !![0, K, t, t; K, 0, t, t; t, t, U, K; t, t, K, U]

/-- The (unnormalised) covalent triplet with `S_z = 0`. -/
def triplet : Fin 4 → ℝ := ![1, -1, 0, 0]

/-- The lower eigenvalue of the even singlet block `[[K, 2t], [2t, U + K]]`. -/
def singletEnergy (K U t : ℝ) : ℝ := K + (U - Real.sqrt (U ^ 2 + 16 * t ^ 2)) / 2

/-- An (unnormalised) even singlet mixing covalent and ionic determinants. -/
def singletState (U t : ℝ) : Fin 4 → ℝ :=
  ![(U + Real.sqrt (U ^ 2 + 16 * t ^ 2)) / 2, (U + Real.sqrt (U ^ 2 + 16 * t ^ 2)) / 2,
    -2 * t, -2 * t]

/-- The triplet is an eigenstate with energy `-K`. -/
theorem triplet_eigen (K U t : ℝ) : dimerH K U t *ᵥ triplet = (-K) • triplet := by
  ext i
  fin_cases i <;> simp [dimerH, triplet, Matrix.mulVec, dotProduct, Fin.sum_univ_four]

/-- For `U > 0` the mixed singlet is a nonzero eigenstate with energy `singletEnergy`. -/
theorem singlet_eigen (K t : ℝ) {U : ℝ} (hU : 0 < U) :
    singletState U t ≠ 0 ∧
      dimerH K U t *ᵥ singletState U t = singletEnergy K U t • singletState U t := by
  have hs : Real.sqrt (U ^ 2 + 16 * t ^ 2) ^ 2 = U ^ 2 + 16 * t ^ 2 :=
    Real.sq_sqrt (by positivity)
  have h0 := Real.sqrt_nonneg (U ^ 2 + 16 * t ^ 2)
  constructor
  · intro h
    have h1 : (U + Real.sqrt (U ^ 2 + 16 * t ^ 2)) / 2 = 0 := congrFun h 0
    linarith
  · unfold singletState singletEnergy
    generalize Real.sqrt (U ^ 2 + 16 * t ^ 2) = s at *
    ext i
    fin_cases i <;> simp [dimerH, Matrix.mulVec, dotProduct, Fin.sum_univ_four] <;>
      first
        | ring1
        | linear_combination hs / 4

/-- No even singlet, with covalent amplitude `a` and ionic amplitude `b`, has a mean energy
below `singletEnergy`. -/
theorem singlet_lowest (K t a b : ℝ) {U : ℝ} (hU : 0 < U) :
    singletEnergy K U t * (![a, a, b, b] ⬝ᵥ ![a, a, b, b]) ≤
      ![a, a, b, b] ⬝ᵥ dimerH K U t *ᵥ ![a, a, b, b] := by
  have hs : Real.sqrt (U ^ 2 + 16 * t ^ 2) ^ 2 = U ^ 2 + 16 * t ^ 2 :=
    Real.sq_sqrt (by positivity)
  have h0 := Real.sqrt_nonneg (U ^ 2 + 16 * t ^ 2)
  have h1 : ![a, a, b, b] ⬝ᵥ ![a, a, b, b] = 2 * (a ^ 2 + b ^ 2) := by
    simp [dotProduct, Fin.sum_univ_four]
    ring
  have h2 : ![a, a, b, b] ⬝ᵥ dimerH K U t *ᵥ ![a, a, b, b] =
      2 * (K * a ^ 2 + 4 * t * a * b + (U + K) * b ^ 2) := by
    simp [dimerH, Matrix.mulVec, dotProduct, Fin.sum_univ_four]
    ring
  rw [h1, h2]
  unfold singletEnergy
  generalize Real.sqrt (U ^ 2 + 16 * t ^ 2) = s at *
  have hw : 0 < (U + s) / 2 := by linarith
  -- the excess energy times a positive factor is a perfect square
  have h3 : (U + s) / 2 * ((s - U) / 2 * a ^ 2 + 4 * t * a * b + (U + s) / 2 * b ^ 2) =
      (2 * t * a + (U + s) / 2 * b) ^ 2 := by
    linear_combination (a ^ 2 / 4) * hs
  have h4 : 0 ≤ (s - U) / 2 * a ^ 2 + 4 * t * a * b + (U + s) / 2 * b ^ 2 :=
    (mul_nonneg_iff_of_pos_left hw).1 (h3 ▸ sq_nonneg _)
  linarith

/-- For a real vector `x`, the quantity `xᵀHx + K xᵀx` as a quadratic form in sums and differences
of its amplitudes. For normalised `x` it is the energy measured from the triplet level `-K`. -/
theorem energy_above_triplet (K U t : ℝ) (x : Fin 4 → ℝ) :
    x ⬝ᵥ dimerH K U t *ᵥ x - (-K) * (x ⬝ᵥ x) =
      K * (x 0 + x 1) ^ 2 + 2 * t * (x 0 + x 1) * (x 2 + x 3)
        + (K + U / 2) * (x 2 + x 3) ^ 2 + U / 2 * (x 2 - x 3) ^ 2 := by
  simp [dimerH, Matrix.mulVec, dotProduct, Fin.sum_univ_four]
  ring

/-- For `U > 0` and `K ≥ 0`, every state of the `S_z = 0` sector with real amplitudes that is not a
multiple of the triplet has a mean energy strictly above `-K` if and only if `2t² < K(U + 2K)`. -/
theorem triplet_unique_ground_state_iff (t : ℝ) {K U : ℝ} (hK : 0 ≤ K) (hU : 0 < U) :
    (∀ x : Fin 4 → ℝ, (¬ ∃ c : ℝ, x = c • triplet) →
      (-K) * (x ⬝ᵥ x) < x ⬝ᵥ dimerH K U t *ᵥ x) ↔ 2 * t ^ 2 < K * (U + 2 * K) := by
  constructor
  · intro h
    -- trial singlet whose excess over the triplet has the sign of `K(U + 2K) - 2t²`
    have h1 := h ![K + U / 2, K + U / 2, -t, -t] (by
      rintro ⟨c, hc⟩
      have e0 : K + U / 2 = c * 1 := congrFun hc 0
      have e1 : K + U / 2 = c * (-1) := congrFun hc 1
      linarith)
    have h2 := energy_above_triplet K U t ![K + U / 2, K + U / 2, -t, -t]
    have h3 : K * ((K + U / 2) + (K + U / 2)) ^ 2
        + 2 * t * ((K + U / 2) + (K + U / 2)) * (-t + -t)
        + (K + U / 2) * (-t + -t) ^ 2 + U / 2 * (-t - -t) ^ 2 =
        (K + U / 2) * (2 * (K * (U + 2 * K) - 2 * t ^ 2)) := by ring
    have h4 := h2.trans h3
    have h5 : 0 < (K + U / 2) * (2 * (K * (U + 2 * K) - 2 * t ^ 2)) := by linarith
    have h6 := (mul_pos_iff_of_pos_left (by linarith : 0 < K + U / 2)).1 h5
    linarith
  · intro h x hx
    have hK' : 0 < K := by
      rcases hK.eq_or_lt with h0 | h0
      · rw [← h0] at h
        nlinarith [sq_nonneg t]
      · exact h0
    have hd : 0 < K * (K + U / 2) - t ^ 2 := by linarith
    have hKU : 0 < K * U / 2 := by positivity
    by_contra hn
    have hV := energy_above_triplet K U t x
    have hV' := mul_nonneg hK (sub_nonneg.2 (not_lt.1 hn))
    -- complete the square in the covalent amplitude
    have key : (K * (x 0 + x 1) + t * (x 2 + x 3)) ^ 2
        + (K * (K + U / 2) - t ^ 2) * (x 2 + x 3) ^ 2
        + K * U / 2 * (x 2 - x 3) ^ 2 ≤ 0 := by
      linear_combination hV' - K * hV
    have p1 := sq_nonneg (K * (x 0 + x 1) + t * (x 2 + x 3))
    have p2 := mul_nonneg hd.le (sq_nonneg (x 2 + x 3))
    have p3 := mul_nonneg hKU.le (sq_nonneg (x 2 - x 3))
    have q2 : x 2 + x 3 = 0 := pow_eq_zero_iff two_ne_zero |>.1
      ((mul_eq_zero.1 (le_antisymm (by linarith) p2)).resolve_left hd.ne')
    have q3 : x 2 - x 3 = 0 := pow_eq_zero_iff two_ne_zero |>.1
      ((mul_eq_zero.1 (le_antisymm (by linarith) p3)).resolve_left hKU.ne')
    have q1 : K * (x 0 + x 1) + t * (x 2 + x 3) = 0 :=
      pow_eq_zero_iff two_ne_zero |>.1 (le_antisymm (by linarith) p1)
    rw [q2, mul_zero, add_zero] at q1
    have q0 := (mul_eq_zero.1 q1).resolve_left hK'.ne'
    refine hx ⟨x 0, ?_⟩
    ext i
    fin_cases i <;> simp [triplet] <;> linarith

/-- For `U > 0` and `K ≥ 0`, the singlet-triplet gap is positive exactly when `2t² < K(U + 2K)`, and
the two levels coincide exactly when `2t² = K(U + 2K)`. -/
theorem gap_sign (t : ℝ) {K U : ℝ} (hK : 0 ≤ K) (hU : 0 < U) :
    (0 < singletEnergy K U t - (-K) ↔ 2 * t ^ 2 < K * (U + 2 * K)) ∧
      (singletEnergy K U t = -K ↔ 2 * t ^ 2 = K * (U + 2 * K)) := by
  have hp : 0 < U + 4 * K := by linarith
  have hs : Real.sqrt (U ^ 2 + 16 * t ^ 2) ^ 2 = U ^ 2 + 16 * t ^ 2 :=
    Real.sq_sqrt (by positivity)
  have hlt := Real.sqrt_lt' (x := U ^ 2 + 16 * t ^ 2) hp
  unfold singletEnergy
  refine ⟨⟨fun h => ?_, fun h => ?_⟩, ⟨fun h => ?_, fun h => ?_⟩⟩
  · have := hlt.1 (by linarith)
    linarith
  · have := hlt.2 (by linarith)
    linarith
  · have h1 : Real.sqrt (U ^ 2 + 16 * t ^ 2) = U + 4 * K := by linarith
    rw [h1] at hs
    linarith
  · have h1 : U ^ 2 + 16 * t ^ 2 = (U + 4 * K) ^ 2 := by linarith
    rw [h1, Real.sqrt_sq hp.le]
    ring

/-- For `U > 0` and `K ≥ 0`, the second-order gap `2K - 4t²/U` is not positive while the exact gap
is positive, exactly in the window `KU ≤ 2t² < K(U + 2K)`. -/
theorem second_order_wrong_sign_iff (t : ℝ) {K U : ℝ} (hK : 0 ≤ K) (hU : 0 < U) :
    (2 * K - 4 * t ^ 2 / U ≤ 0 ∧ 0 < singletEnergy K U t - (-K)) ↔
      (K * U ≤ 2 * t ^ 2 ∧ 2 * t ^ 2 < K * (U + 2 * K)) := by
  rw [(gap_sign t hK hU).1, sub_nonpos, le_div_iff₀ hU]
  constructor
  · rintro ⟨h1, h2⟩
    exact ⟨by linarith, h2⟩
  · rintro ⟨h1, h2⟩
    exact ⟨by linarith, h2⟩

end

end DirectVersusKineticExchange
```

```lean
#print axioms DirectVersusKineticExchange.singlet_eigen
#print axioms DirectVersusKineticExchange.singlet_lowest
#print axioms DirectVersusKineticExchange.triplet_unique_ground_state_iff
#print axioms DirectVersusKineticExchange.second_order_wrong_sign_iff
```

```
'DirectVersusKineticExchange.singlet_eigen' depends on axioms: [propext, Classical.choice, Quot.sound]
'DirectVersusKineticExchange.singlet_lowest' depends on axioms: [propext, Classical.choice, Quot.sound]
'DirectVersusKineticExchange.triplet_unique_ground_state_iff' depends on axioms: [propext, Classical.choice, Quot.sound]
'DirectVersusKineticExchange.second_order_wrong_sign_iff' depends on axioms: [propext, Classical.choice, Quot.sound]
```

## What the theorems say about the dimer

`dimerH` is $H$, and a state is a real function on `Fin 4`, not necessarily normalised. `triplet` and `singletState` are the vectors above without their norms; `singletEnergy` is $E_S$.

`triplet_unique_ground_state_iff` compares $x^THx$ with $-K\,x^Tx$ for every $x$ that is not a multiple of the triplet. `gap_sign` treats the sign and the zero of $g$, and `second_order_wrong_sign_iff` the window. In the last theorem $g_2$ is a given formula; no perturbation series is derived and no error bound on $g_2$ is proved.

Uniqueness refers to $S_z=0$: the full triplet has three components. The model has one orbital per site and no environment, so the criterion does not transfer unchanged to larger active spaces.

The condition $K\ge0$ matters for the algebra. A negative $K$ is not a possible exchange integral, but as a purely mathematical test take $K=-1$, $U=1$, $t=0$: the criterion reads $0<1$ and holds, yet the triplet has energy $1$ and the covalent singlet $-1$.

## How the proof follows the algebra

`triplet_eigen` and `singlet_eigen` check the eigenvalue equations row by row. In the singlet lemmas, `generalize` replaces the square root by a variable $s$, of which only $s\ge0$ and $s^2=U^2+16t^2$ are used. `singlet_lowest` then proves the perfect-square identity and divides out $w$.

`energy_above_triplet` is the formula for $Q$, obtained by expansion and `ring`. The main theorem uses it twice: with the trial singlet for one direction, and with the completed square for the other. `gap_sign` squares the inequality through `Real.sqrt_lt'`, which needs $U+4K>0$.

The main proof turns on `linear_combination hV' - K * hV`. Here `hV` is the equation for $Q$, and `hV'` is the inequality $0\le -KQ$, written with energies, that follows from assuming a state at or below the triplet. The tactic accepts inequalities as well as equations: it forms the stated combination and leaves a polynomial identity to be checked by ring normalisation. The result, `key`, says that the three terms of $KQ$ sum to at most zero. As each is nonnegative, each vanishes, and $x$ is a multiple of the triplet, contrary to assumption.
